import Mathlib

/-!
# Ionic charge and differential charge efficiency of a Donnan layer in porous carbon

Two identical porous carbon electrodes, initially uncharged, share a solution of a fully dissociated monovalent salt. The ions are ideal point charges at equilibrium, the carbon has no fixed chemical charge, and no electrode reaction or leakage occurs. The potential is uniform in the micropores. At the positive electrode, s > 0 is the micropore potential minus that of the solution outside the double layer, in units of RT/F. The extra affinity of both ions for the micropores lowers their molar free energy there by RT·m.

In the first theorem, b is the salt concentration outside the double layers. In the second, b is the amount of cations, equal to that of anions, in the micropores of one uncharged electrode, and is held fixed. There, 2·b·sinh s is the amount of electrons transferred and 2·b·(cosh s − 1) the amount of salt removed from the solution, both counted from the uncharged state.
-/

open Real

namespace IonicChargeAndDifferentialChargeEfficiency

/-- The cation density minus the anion density in the micropores of the positive electrode equals −2·b·exp(m)·sinh s. -/
theorem donnan_ionic_charge_density_eq_sinh (s m b : ℝ) (hs : 0 < s) (hm : 0 < m) (hb : 0 < b) :
    b * exp m * (exp (-s) - exp s) = (-2) * b * exp m * sinh s := by
  simp only [Real.sinh_eq, Real.cosh_eq, Real.tanh_eq_sinh_div_cosh]
  field_simp
  ring

/-- The derivative of the removed salt with respect to s, divided by the derivative of the transferred charge with respect to s, equals tanh s. This ratio is the charge efficiency of a further small charging step. -/
theorem differential_charge_efficiency_eq_tanh (s b : ℝ) (hs : 0 < s) (hb : 0 < b) (hne : deriv (fun s ↦ 2 * b * sinh s) s ≠ 0) :
    deriv (fun s ↦ 2 * b * (cosh s - 1)) s / deriv (fun s ↦ 2 * b * sinh s) s = tanh s := by
  have hder1 : HasDerivAt (fun s ↦ 2 * b * (cosh s - 1)) _ s :=
    ((hasDerivAt_id' _).cosh.sub_const 1).const_mul (2 * b)
  have hder2 : HasDerivAt (fun s ↦ 2 * b * sinh s) _ s :=
    (hasDerivAt_id' _).sinh.const_mul (2 * b)
  rw [hder1.deriv, hder2.deriv]
  rw [Real.tanh_eq_sinh_div_cosh]
  field_simp

end IonicChargeAndDifferentialChargeEfficiency
